import Mathlib

/-!
# Reaction and desorption of a molecule physisorbed on a partly blocked surface

A molecule such as SiHCl₃ is trapped in a mobile, physisorbed state on a surface. A fraction th of the reaction sites is blocked. The molecule reacts at the rate xa above empty sites only, and desorbs at the rate xd and hops at the rate xh above all sites. Each landing finds an empty site with probability 1 − th, independently of earlier ones. A visit to a site ends in reaction with probability rr and in a hop with probability qq.

Shop is the probability that a trapped molecule reacts, and Smob is its form for very fast hopping. kap is xd/xa, and rel is Smob divided by its value at th = 0.

For the temperature dependence of Smob, now called ST, u is 1 − th, Tt the surface temperature, na and nd the prefactors of reaction and desorption, and ea and ed their barriers divided by Boltzmann's constant.
-/

open Real

namespace ReactionAndDesorptionOfAMolecule

/-- The probability that a visit ends in reaction, divided by the probability that it ends without a hop, equals the closed expression for Shop in terms of the three rates and the coverage. -/
theorem reaction_probability_from_single_visits (xa xd xh th Shop qq rr : ℝ) (hxa : 0 < xa) (hxd : 0 < xd) (hxh : 0 < xh) (hth : 0 < th)
    (hne : xa * (1 - th) + xd + th * xa * xd / (xd + xh) ≠ 0) (hne1 : 1 - qq ≠ 0)
    (eShop : Shop = xa * (1 - th) / (xa * (1 - th) + xd + th * xa * xd / (xd + xh)))
    (eqq : qq = (1 - th) * xh / (xa + xd + xh) + th * xh / (xd + xh))
    (err : rr = (1 - th) * xa / (xa + xd + xh)) :
    rr / (1 - qq) = Shop := by
  subst err eqq eShop
  field_simp
  ring

/-- With the hopping rate set to zero, the expression for Shop becomes the fraction of empty sites times xa/(xa + xd). -/
theorem reaction_probability_without_hopping (xa xd th : ℝ) (hxa : 0 < xa) (hxd : 0 < xd) (hth : 0 < th)
    (hne : xa * (1 - th) + xd + th * xa * xd / (xd + 0) ≠ 0) (hne1 : xd + 0 ≠ 0) :
    xa * (1 - th) / (xa * (1 - th) + xd + th * xa * xd / (xd + 0)) = (1 - th) * xa / (xa + xd) := by
  grind

/-- The relative amount by which Smob exceeds Shop is th·xa/(xd + xh) times the desorption probability xd/(xa(1 − th) + xd) of the fast-hopping limit. -/
theorem relative_excess_of_fast_hopping_probability (xa xd xh th Shop Smob : ℝ) (hxa : 0 < xa) (hxd : 0 < xd) (hxh : 0 < xh) (hth : 0 < th)
    (hne : xa * (1 - th) + xd + th * xa * xd / (xd + xh) ≠ 0) (hne1 : xa * (1 - th) + xd ≠ 0)
    (hne2 : Shop ≠ 0)
    (eShop : Shop = xa * (1 - th) / (xa * (1 - th) + xd + th * xa * xd / (xd + xh)))
    (eSmob : Smob = xa * (1 - th) / (xa * (1 - th) + xd)) :
    Smob / Shop - 1 = th * xa / (xd + xh) * xd / (xa * (1 - th) + xd) := by
  subst eSmob eShop
  grind

/-- In the fast-hopping limit, the reaction probability at coverage th is lower than that of the clean surface by the fraction kap·th/(1 − th + kap). -/
theorem relative_loss_of_reaction_probability_with_coverage (kap th rel : ℝ) (hkap : 0 < kap) (hth : 0 < th) (hne : 1 - th + kap ≠ 0)
    (erel : rel = (1 + kap) * (1 - th) / (1 - th + kap)) :
    1 - rel = kap * th / (1 - th + kap) := by
  subst erel
  field_simp
  ring

/-- At constant coverage, the derivative of ST with respect to temperature, multiplied by Tt² and divided by ST, equals −(ed − ea) times the desorption probability 1 − ST. -/
theorem temperature_slope_of_reaction_probability (u na nd ea ed Tt ST : ℝ) (hu : 0 < u) (hna : 0 < na) (hnd : 0 < nd) (hea : 0 < ea)
    (hed : 0 < ed) (hTt : 0 < Tt)
    (eST : ST = u * na * exp ((-ea) / Tt) / (u * na * exp ((-ea) / Tt) + nd * exp ((-ed) / Tt))) :
    Tt ^ 2 * deriv (fun Tt ↦ u * na * exp ((-ea) / Tt) / (u * na * exp ((-ea) / Tt) + nd * exp ((-ed) / Tt))) Tt / ST = (-(ed - ea)) * (1 - ST) := by
  subst eST
  have hder : HasDerivAt (fun Tt ↦ u * na * exp ((-ea) / Tt) / (u * na * exp ((-ea) / Tt) + nd * exp ((-ed) / Tt))) _ Tt :=
    (((hasDerivAt_const _ (-ea)).fun_div (hasDerivAt_id' _) (by positivity)).exp.const_mul (u * na)).fun_div ((((hasDerivAt_const _ (-ea)).fun_div (hasDerivAt_id' _) (by positivity)).exp.const_mul (u * na)).fun_add (((hasDerivAt_const _ (-ed)).fun_div (hasDerivAt_id' _) (by positivity)).exp.const_mul nd)) (by positivity)
  rw [hder.deriv]
  field_simp
  ring

end ReactionAndDesorptionOfAMolecule
